import Mathlib

/-!
# Pinning factor and electron barrier of a metal on SiO₂

The oxide's gap states form a sheet at distance dl from the metal, across a charge-free layer of permittivity ep = ε₀ε_int. Their constant density per area and energy (joules in SI) is nn; qq is the elementary charge. They are filled up to the metal's Fermi level, and the sheet is neutral when filled to the charge neutrality level. All countercharge lies on the metal surface.

PM is the metal's work function. The neutrality level and conduction band edge lie PC and chi below the oxide's vacuum level. The Fermi level's height above the neutrality level is Di = PC − PM before charge transfer and Δ afterwards. The transferred charge shifts the oxide's levels by aΔ, where a = qq²·nn·dl/ep. With pinning factor S = Δ/Di, the electron barrier is PC − chi − S·(PC − PM). Sa and Sb are two values of S.
-/

open Real

namespace PinningFactorAndElectronBarrierOf

/-- The remaining mismatch Δ = Di/(1 + a), with a = qq²·nn·dl/ep, satisfies the self-consistency condition Di − aΔ = Δ. -/
theorem reduced_mismatch_satisfies_self_consistency (dl nn qq ep Di : ℝ) (hdl : 0 < dl) (hnn : 0 < nn) (hqq : 0 < qq) (hep : 0 < ep)
    (hDi : 0 < Di) :
    Di - qq ^ 2 * nn * dl / ep * (Di / (1 + qq ^ 2 * nn * dl / ep)) = Di / (1 + qq ^ 2 * nn * dl / ep) := by
  field_simp
  ring

/-- The derivative of the electron barrier PC − chi − (PC − PM)/(1 + a) with respect to the metal's work function PM is the pinning factor 1/(1 + a), where a = qq²·nn·dl/ep. -/
theorem barrier_slope_in_work_function_eq_pinning_factor (dl nn qq ep PM PC chi : ℝ) (hdl : 0 < dl) (hnn : 0 < nn) (hqq : 0 < qq) (hep : 0 < ep)
    (hPM : 0 < PM) (hPC : 0 < PC) (hchi : 0 < chi) :
    deriv (fun PM ↦ PC - chi - (PC - PM) / (1 + qq ^ 2 * nn * dl / ep)) PM = 1 / (1 + qq ^ 2 * nn * dl / ep) := by
  have hder : HasDerivAt (fun PM ↦ PC - chi - (PC - PM) / (1 + qq ^ 2 * nn * dl / ep)) _ PM :=
    (((hasDerivAt_id' _).const_sub PC).div_const (1 + qq ^ 2 * nn * dl / ep)).const_sub (PC - chi)
  rw [hder.deriv]
  ring

/-- The electron barrier computed with pinning factor Sa minus the one computed with Sb equals −(Sa − Sb) times the imposed mismatch PC − PM. -/
theorem barrier_difference_for_two_pinning_factors (PM PC chi Sa Sb : ℝ) (hPM : 0 < PM) (hPC : 0 < PC) (hchi : 0 < chi) (hSa : 0 < Sa)
    (hSb : 0 < Sb) :
    PC - chi - Sa * (PC - PM) - (PC - chi - Sb * (PC - PM)) = (-(Sa - Sb)) * (PC - PM) := by
  ring

end PinningFactorAndElectronBarrierOf
